import Mathlib

/-!
# Moving Gaussians, Becke coordinate and radial weights in the exchange-correlation force

In density functional theory, basis functions and integration points move with the nuclei; the exchange-correlation force is taken at fixed density matrix. Two nuclei lie on the z axis at Z1 and Z2. A point has axial coordinate z, transverse coordinate x and squared distance q from the axis.

The unnormalized Gaussians ga and gb, with exponents 1 and 1/2, sit on nuclei 1 and 2. With density matrix elements Paa, Pab, Pbb, the density is n = Paa·ga² + 2·Pab·ga·gb + Pbb·gb², and tga = (Paa·ga + Pab·gb)·∂ga/∂z.

The point's distances from the nuclei are d1 and d2. For Z2 > Z1, xi = (d1 − d2)/(Z2 − Z1) is the coordinate of Becke's partition of space between the atoms.

The radial grid uses r(t) = aa·t/(1 − t), with length scale aa, NN points and point index mm, at t = mm/(NN + 1).
-/

open Real

namespace MovingGaussiansBeckeCoordinateAndRadial

/-- At a fixed point and fixed density matrix, the derivative of the two-Gaussian density with respect to the nuclear position Z1 is −2·(Paa·ga + Pab·gb)·∂ga/∂z. -/
theorem density_derivative_from_moving_gaussian (Paa Pab Pbb x z Z1 Z2 ga gb tga : ℝ) (hPaa : 0 < Paa) (hPab : 0 < Pab) (hPbb : 0 < Pbb)
    (hZ1 : 0 < Z1) (hZ2 : 0 < Z2) (ega : ga = exp ((-x ^ 2) - (z - Z1) ^ 2))
    (egb : gb = exp ((-(x ^ 2 + (z - Z2) ^ 2)) / 2))
    (etga : tga = (Paa * ga + Pab * gb) * deriv (fun z ↦ exp ((-x ^ 2) - (z - Z1) ^ 2)) z) :
    deriv (fun Z1 ↦ Paa * (exp ((-x ^ 2) - (z - Z1) ^ 2)) ^ 2 + 2 * Pab * exp ((-x ^ 2) - (z - Z1) ^ 2) * exp ((-(x ^ 2 + (z - Z2) ^ 2)) / 2) + Pbb * (exp ((-(x ^ 2 + (z - Z2) ^ 2)) / 2)) ^ 2) Z1 = (-2) * tga := by
  subst etga egb ega
  have hder1 : HasDerivAt (fun Z1 ↦ Paa * (exp ((-x ^ 2) - (z - Z1) ^ 2)) ^ 2 + 2 * Pab * exp ((-x ^ 2) - (z - Z1) ^ 2) * exp ((-(x ^ 2 + (z - Z2) ^ 2)) / 2) + Pbb * (exp ((-(x ^ 2 + (z - Z2) ^ 2)) / 2)) ^ 2) _ Z1 :=
    (((((((hasDerivAt_id' _).const_sub z).fun_pow 2).const_sub (-x ^ 2)).exp.fun_pow 2).const_mul Paa).fun_add ((((((hasDerivAt_id' _).const_sub z).fun_pow 2).const_sub (-x ^ 2)).exp.const_mul (2 * Pab)).mul_const (exp ((-(x ^ 2 + (z - Z2) ^ 2)) / 2)))).add_const (Pbb * (exp ((-(x ^ 2 + (z - Z2) ^ 2)) / 2)) ^ 2)
  have hder2 : HasDerivAt (fun z ↦ exp ((-x ^ 2) - (z - Z1) ^ 2)) _ z :=
    ((((hasDerivAt_id' _).sub_const Z1).fun_pow 2).const_sub (-x ^ 2)).exp
  rw [hder1.deriv, hder2.deriv]
  ring

/-- At a fixed point off the axis and for distinct nuclei, the derivative of xi with respect to Z1 is −((z − Z1)/d1 − xi)/(Z2 − Z1). -/
theorem becke_coordinate_derivative_wrt_first_nucleus (q z Z1 Z2 d1 d2 xi : ℝ) (hq : 0 < q) (hZ1 : 0 < Z1) (hZ2 : 0 < Z2) (hne : Z2 - Z1 ≠ 0)
    (hne1 : d1 ≠ 0) (ed1 : d1 = √(q + (z - Z1) ^ 2)) (ed2 : d2 = √(q + (z - Z2) ^ 2))
    (exi : xi = (d1 - d2) / (Z2 - Z1)) :
    deriv (fun Z1 ↦ (√(q + (z - Z1) ^ 2) - √(q + (z - Z2) ^ 2)) / (Z2 - Z1)) Z1 = (-((z - Z1) / d1 - xi)) / (Z2 - Z1) := by
  subst exi ed2 ed1
  have hder : HasDerivAt (fun Z1 ↦ (√(q + (z - Z1) ^ 2) - √(q + (z - Z2) ^ 2)) / (Z2 - Z1)) _ Z1 :=
    ((((((hasDerivAt_id' _).const_sub z).fun_pow 2).const_add q).sqrt (by positivity)).sub_const (√(q + (z - Z2) ^ 2))).fun_div ((hasDerivAt_id' _).const_sub Z2) hne
  rw [hder.deriv]
  field_simp
  ring

/-- At t = mm/(NN + 1) ≠ 1, the radial weight, r²·dr/dt times the step 1/(NN + 1), equals aa³·(NN + 1)·mm²/(NN + 1 − mm)⁴. -/
theorem radial_quadrature_weight_closed_form (aa mm NN : ℝ) (haa : 0 < aa) (hmm : 0 < mm) (hNN : 0 < NN) (hne : 1 - mm / (NN + 1) ≠ 0)
    (hne1 : (NN + 1 - mm) ^ 4 ≠ 0) :
    (aa * (mm / (NN + 1)) / (1 - mm / (NN + 1))) ^ 2 * deriv (fun t ↦ aa * t / (1 - t)) (mm / (NN + 1)) / (NN + 1) = aa ^ 3 * (NN + 1) * mm ^ 2 / (NN + 1 - mm) ^ 4 := by
  have hder : HasDerivAt (fun t ↦ aa * t / (1 - t)) _ (mm / (NN + 1)) :=
    ((hasDerivAt_id' _).const_mul aa).fun_div ((hasDerivAt_id' _).const_sub 1) (by positivity)
  rw [hder.deriv]
  field_simp
  ring

end MovingGaussiansBeckeCoordinateAndRadial
